import Mathlib

/-!
# INADEQUATE on a ³¹P spin pair: read-pulse factors and Gaussian damping

Two weakly coupled ³¹P nuclei in a model phosphate glass are prepared in double-quantum coherence by the INADEQUATE sequence. The coherence evolves for a time t1, an ideal, instantaneous read pulse of flip angle b (in radians) makes it observable, and the signal is recorded at time t2 after that pulse. Relaxation during t1 and t2 is omitted.

The signal of the pathway from coherence order +2 carries the factor sin b · (1 − cos b). That from order −2 carries the factor aM = sin b · (1 + cos b).

If the two resonance offsets have independent Gaussian distributions, each with standard deviation σ in hertz, averaging multiplies the order +2 signal of either site by exp{−2π²σ²[(t2 − t1)² + t1²]}. These signal factors are taken as given; the theorems are trigonometric and algebraic identities for them.
-/

open Real

namespace InadequateOnAPSpinPair

/-- For a positive flip angle b, the read-pulse factor of the order +2 pathway at the angle π − b equals the factor aM of the order −2 pathway at the angle b. -/
theorem plus_two_factor_at_supplementary_angle_eq_minus_two_factor (b aM : ℝ) (hb : 0 < b) (eaM : aM = sin b * (1 + cos b)) :
    sin (π - b) * (1 - cos (π - b)) = aM := by
  subst eaM
  norm_num

/-- For positive times t1 and t2, the bracket (t2 − t1)² + t1² in the Gaussian damping exponent of the order +2 pathway equals t2²/2 + 2(t1 − t2/2)². -/
theorem gaussian_damping_bracket_completed_square (t1 t2 : ℝ) (ht1 : 0 < t1) (ht2 : 0 < t2) :
    (t2 - t1) ^ 2 + t1 ^ 2 = t2 ^ 2 / 2 + 2 * (t1 - t2 / 2) ^ 2 := by
  ring

end InadequateOnAPSpinPair
